import Mathlib

/-!
# Scatter of dopant counts in a nanowire contact implanted with cluster ions

Clusters of ns atoms (four for As₄⁺) land on the cell boundaries (sites) of a wire, in independent Poisson numbers with mean ls per site. Each atom independently stops in the left or right adjacent cell, with probability fs/2 each, or is lost; fs is the retained fraction. A contact comprises ms adjacent cells, so an atom enters it with probability p = fs from each of ms − 1 interior sites and p = fs/2 from each of two end sites.

In this model the contact's atom count has mean ns·ls·fs·ms. One cell's count has variance ns·ls·fs·(1 + (ns − 1)·fs/2), neighbouring cells have covariance ns·(ns − 1)·ls·fs²/4, and more distant cells are independent. P = Σp²/Σp, summed over sites, is the probability that a specified cluster partner of a counted atom is also counted. The theorems take these expressions as given and check algebraic identities for positive real variables.
-/

open Real

namespace ScatterOfDopantCountsInA

/-- The ms single-cell variances plus twice the ms − 1 covariances of neighbouring cells add up to the mean count ns·ls·fs·ms plus the excess variance ns·(ns − 1)·ls·fs²·(ms − 1/2). -/
theorem cell_variances_and_covariances_sum_to_contact_variance (ls ms ns fs : ℝ) (hls : 0 < ls) (hms : 0 < ms) (hns : 0 < ns) (hfs : 0 < fs) :
    ms * ns * ls * fs * (1 + (ns - 1) * fs / 2) + 2 * (ms - 1) * ns * (ns - 1) * ls * fs ^ 2 / 4 = ns * ls * fs * ms + ns * (ns - 1) * ls * fs ^ 2 * (ms - 1 / 2) := by
  ring

/-- The ratio Σp²/Σp over ms − 1 interior sites with p = fs and two end sites with p = fs/2, which is the partner probability P, equals fs·(1 − 1/(2·ms)). -/
theorem partner_probability_from_site_sums (ms fs : ℝ) (hms : 0 < ms) (hfs : 0 < fs) (hne : (ms - 1) * fs + 2 * (fs / 2) ≠ 0) :
    ((ms - 1) * fs ^ 2 + 2 * (fs / 2) ^ 2) / ((ms - 1) * fs + 2 * (fs / 2)) = fs * (1 - 1 / (2 * ms)) := by
  grind

end ScatterOfDopantCountsInA
